# A larger U in the DFT+U penalty never shortens the bond in a two-orbital model with fixed positive splitting and decaying hopping

A linear-response estimate of how the $U$ of DFT+U changes a bond length follows a single minimum of the energy curve, so it gives no direction when the global minimum jumps to another well. Here the correction is the penalty $U\,n(1-n)$, with $n$ the occupation of one of two orbitals, and it does not act back on the electronic state. For a fixed splitting $D>0$ and a positive hopping that strictly decreases with distance, comparing the global minima at two values of $U$ then shows that the bond can only lengthen or stay the same when $U$ is raised, whatever the $U$-independent rest of the energy looks like.

```lean
import Mathlib

open Matrix Topology

namespace HubbardBondLength

noncomputable section

/-- Hamiltonian of two orbitals with on-site energies `0` and `D` and hopping `t`. -/
def twoLevel (t D : ℝ) : Matrix (Fin 2) (Fin 2) ℝ := !![0, t; t, D]

/-- A normalized state whose energy is a lower bound of the Rayleigh quotient of `H`. -/
def IsGroundState (H : Matrix (Fin 2) (Fin 2) ℝ) (v : Fin 2 → ℝ) : Prop :=
  v ⬝ᵥ v = 1 ∧ ∀ w : Fin 2 → ℝ, (v ⬝ᵥ H *ᵥ v) * (w ⬝ᵥ w) ≤ w ⬝ᵥ H *ᵥ w

/-- The occupation penalty `n (1 - n)`, with `n` the weight of the state on the first orbital. -/
def penalty (v : Fin 2 → ℝ) : ℝ := v 0 ^ 2 * (1 - v 0 ^ 2)

/-- The corrected energy `A(R) + U n (1 - n)` at bond length `R`, for electronic states `ψ R`. -/
def totalEnergy (A : ℝ → ℝ) (ψ : ℝ → Fin 2 → ℝ) (U R : ℝ) : ℝ :=
  A R + U * penalty (ψ R)

/-- The root `(D + √(D² + 4t²)) / 2` of the characteristic equation `p² = D p + t²`. -/
def upperRoot (t D : ℝ) : ℝ := (D + √(D ^ 2 + 4 * t ^ 2)) / 2

/-- The vector `(p, -t)` divided by its length, where `p` is `upperRoot t D`; used for `D > 0`. -/
def groundState (t D : ℝ) : Fin 2 → ℝ :=
  ![upperRoot t D / √(upperRoot t D ^ 2 + t ^ 2), -t / √(upperRoot t D ^ 2 + t ^ 2)]

/-- The ground-state condition of the two-orbital Hamiltonian written in amplitudes. -/
theorem isGroundState_iff (t D : ℝ) (v : Fin 2 → ℝ) :
    IsGroundState (twoLevel t D) v ↔ v 0 ^ 2 + v 1 ^ 2 = 1 ∧
      ∀ x y : ℝ, (2 * t * v 0 * v 1 + D * v 1 ^ 2) * (x ^ 2 + y ^ 2)
        ≤ 2 * t * x * y + D * y ^ 2 := by
  have hn : ∀ w : Fin 2 → ℝ, w ⬝ᵥ w = w 0 ^ 2 + w 1 ^ 2 := by
    intro w
    simp only [dotProduct, Fin.sum_univ_two]
    ring
  have he : ∀ w : Fin 2 → ℝ,
      w ⬝ᵥ twoLevel t D *ᵥ w = 2 * t * w 0 * w 1 + D * w 1 ^ 2 := by
    intro w
    simp [twoLevel, Matrix.mulVec, dotProduct, Fin.sum_univ_two]
    ring
  unfold IsGroundState
  simp only [hn, he]
  exact ⟨fun h => ⟨h.1, fun x y => h.2 ![x, y]⟩, fun h => ⟨h.1, fun w => h.2 (w 0) (w 1)⟩⟩

/-- For `D > 0` the explicit vector `groundState t D` is a ground state. -/
theorem groundState_witness (t D : ℝ) (hD : 0 < D) :
    IsGroundState (twoLevel t D) (groundState t D) := by
  have hs : √(D ^ 2 + 4 * t ^ 2) ^ 2 = D ^ 2 + 4 * t ^ 2 := Real.sq_sqrt (by positivity)
  have hp : upperRoot t D ^ 2 = D * upperRoot t D + t ^ 2 := by
    unfold upperRoot
    linear_combination hs / 4
  have hp0 : 0 < upperRoot t D := by
    unfold upperRoot
    positivity
  rw [isGroundState_iff]
  unfold groundState
  simp only [Matrix.cons_val_zero, Matrix.cons_val_one]
  generalize upperRoot t D = p at hp hp0 ⊢
  have hne : p ^ 2 + t ^ 2 ≠ 0 := by positivity
  have hN : √(p ^ 2 + t ^ 2) ^ 2 = p ^ 2 + t ^ 2 := Real.sq_sqrt (by positivity)
  generalize √(p ^ 2 + t ^ 2) = N at hN ⊢
  -- the energy of the state is `D - p`
  have hE : 2 * t * (p / N) * (-t / N) + D * (-t / N) ^ 2 = D - p := by
    have h : 2 * t * (p / N) * (-t / N) + D * (-t / N) ^ 2
        = (D * t ^ 2 - 2 * t ^ 2 * p) / N ^ 2 := by ring
    rw [h, hN, div_eq_iff hne]
    linear_combination p * hp
  refine ⟨?_, fun x y => ?_⟩
  · rw [div_pow, div_pow, ← add_div, neg_sq, hN]
    exact div_self hne
  · rw [hE]
    -- the energy excess is a perfect square after multiplication by `p`
    have h : p * (2 * t * x * y + D * y ^ 2 - (D - p) * (x ^ 2 + y ^ 2))
        = (t * x + p * y) ^ 2 := by
      linear_combination x ^ 2 * hp
    have h' : 0 ≤ p * (2 * t * x * y + D * y ^ 2 - (D - p) * (x ^ 2 + y ^ 2)) := by
      rw [h]
      positivity
    exact sub_nonneg.mp ((mul_nonneg_iff_of_pos_left hp0).mp h')

/-- Every ground state has occupation penalty `n (1 - n) = t² / (D² + 4t²)`, unless `t` and `D`
both vanish. -/
theorem penalty_eq {t D : ℝ} {v : Fin 2 → ℝ} (hv : IsGroundState (twoLevel t D) v)
    (h : D ^ 2 + 4 * t ^ 2 ≠ 0) : penalty v = t ^ 2 / (D ^ 2 + 4 * t ^ 2) := by
  obtain ⟨hn, hmin⟩ := (isGroundState_iff t D v).mp hv
  unfold penalty
  generalize v 0 = a at hn hmin ⊢
  generalize v 1 = b at hn hmin ⊢
  -- vary the state along the orthogonal direction `(-b, a)`
  have hk : ∀ k : ℝ, 0 ≤ (D * (a ^ 2 - b ^ 2) - 4 * t * a * b) * (k * k)
      + (2 * (t * (a ^ 2 - b ^ 2) + D * a * b)) * k + 0 := by
    intro k
    have h1 := hmin (a - k * b) (b + k * a)
    linear_combination h1 - (2 * t * a * b + D * b ^ 2) * (1 + k ^ 2) * hn
  have hd := discrim_le_zero hk
  unfold discrim at hd
  have hB : t * (a ^ 2 - b ^ 2) + D * a * b = 0 := by
    have h2 : (t * (a ^ 2 - b ^ 2) + D * a * b) ^ 2 = 0 :=
      le_antisymm (by linarith) (sq_nonneg _)
    exact (pow_eq_zero_iff two_ne_zero).mp h2
  have hb : 1 - a ^ 2 = b ^ 2 := by linarith
  rw [hb, eq_div_iff h]
  linear_combination (D * a * b - t * (a ^ 2 - b ^ 2)) * hB + t ^ 2 * (a ^ 2 + b ^ 2 + 1) * hn

/-- For degenerate orbitals, `D = 0`, every ground state at nonzero hopping has penalty `1/4`. -/
theorem penalty_resonant {t : ℝ} {v : Fin 2 → ℝ} (hv : IsGroundState (twoLevel t 0) v)
    (ht : t ≠ 0) : penalty v = 1 / 4 := by
  have h : (0 : ℝ) ^ 2 + 4 * t ^ 2 ≠ 0 := by positivity
  rw [penalty_eq hv h, div_eq_div_iff h (by norm_num)]
  ring

/-- At fixed splitting `D > 0` and for positive hopping, the ground-state penalty grows strictly
with the hopping. -/
theorem penalty_lt {t₁ t₂ D : ℝ} {v w : Fin 2 → ℝ} (hD : 0 < D) (h₁ : 0 < t₁) (h : t₁ < t₂)
    (hv : IsGroundState (twoLevel t₁ D) v) (hw : IsGroundState (twoLevel t₂ D) w) :
    penalty v < penalty w := by
  rw [penalty_eq hv (by positivity), penalty_eq hw (by positivity),
    div_lt_div_iff₀ (by positivity) (by positivity)]
  have h2 : 0 < t₂ ^ 2 - t₁ ^ 2 := by nlinarith
  have h3 : 0 < D ^ 2 * (t₂ ^ 2 - t₁ ^ 2) := by positivity
  linarith

/-- Let `D > 0` be fixed and let each `ψ R` be a ground state. If the hopping is positive and
strictly decreasing in the bond length, then a minimizer of the corrected energy at the larger `U`
is never shorter than one at the smaller `U`. -/
theorem bond_length_mono {s : Set ℝ} {A t : ℝ → ℝ} {ψ : ℝ → Fin 2 → ℝ} {D U₁ U₂ R₁ R₂ : ℝ}
    (hD : 0 < D) (ht : ∀ R ∈ s, 0 < t R) (hanti : StrictAntiOn t s)
    (hψ : ∀ R ∈ s, IsGroundState (twoLevel (t R) D) (ψ R)) (hU : U₁ < U₂)
    (hR₁ : R₁ ∈ s) (hR₂ : R₂ ∈ s) (hm₁ : IsMinOn (totalEnergy A ψ U₁) s R₁)
    (hm₂ : IsMinOn (totalEnergy A ψ U₂) s R₂) : R₁ ≤ R₂ := by
  by_contra hcon
  have hlt : R₂ < R₁ := lt_of_not_ge hcon
  have hp := penalty_lt hD (ht R₁ hR₁) (hanti hR₂ hR₁ hlt) (hψ R₁ hR₁) (hψ R₂ hR₂)
  -- adding the two minimality conditions eliminates `A`
  have e₁ := isMinOn_iff.mp hm₁ R₂ hR₂
  have e₂ := isMinOn_iff.mp hm₂ R₁ hR₁
  unfold totalEnergy at e₁ e₂
  nlinarith [mul_pos (sub_pos.mpr hU) (sub_pos.mpr hp)]

/-- If `D > 0`, the states `ψ` are ground states near `R`, and `A` and `t` are differentiable at
`R`, then the slope of the corrected energy at `R` is the slope of `A` plus `U · 2 D² t t' / (D² +
4t²)²`. -/
theorem hasDerivAt_totalEnergy {s : Set ℝ} {A t : ℝ → ℝ} {ψ : ℝ → Fin 2 → ℝ}
    {D R A' t' : ℝ} (U : ℝ) (hD : 0 < D) (hs : s ∈ 𝓝 R)
    (hψ : ∀ R ∈ s, IsGroundState (twoLevel (t R) D) (ψ R))
    (hA : HasDerivAt A A' R) (ht : HasDerivAt t t' R) :
    HasDerivAt (totalEnergy A ψ U)
      (A' + U * (2 * D ^ 2 * t R * t' / (D ^ 2 + 4 * t R ^ 2) ^ 2)) R := by
  have hsq : HasDerivAt (fun x => t x ^ 2) (2 * t R * t') R :=
    (ht.fun_pow 2).congr_deriv (by norm_num)
  have hden : HasDerivAt (fun x => D ^ 2 + 4 * t x ^ 2) (4 * (2 * t R * t')) R :=
    (hsq.const_mul 4).const_add (D ^ 2)
  have hf : HasDerivAt (fun x => t x ^ 2 / (D ^ 2 + 4 * t x ^ 2))
      (2 * D ^ 2 * t R * t' / (D ^ 2 + 4 * t R ^ 2) ^ 2) R := by
    refine (hsq.fun_div hden (by positivity)).congr_deriv ?_
    congr 1
    ring
  refine (hA.fun_add (hf.const_mul U)).congr_of_eventuallyEq ?_
  filter_upwards [hs] with x hx
  unfold totalEnergy
  rw [penalty_eq (hψ x hx) (by positivity)]

/-- Let `D > 0` be fixed, let each `ψ R` be a ground state, and let the hopping be positive and
strictly decreasing on an open set of bond lengths. If `A` and `t` are differentiable at the
minimizer for the smaller `U` and `t' ≠ 0` there, every minimizer for the larger `U` is strictly
longer. -/
theorem bond_length_strict {s : Set ℝ} {A t : ℝ → ℝ} {ψ : ℝ → Fin 2 → ℝ}
    {D U₁ U₂ R₁ R₂ A' t' : ℝ} (hs : IsOpen s)
    (hD : 0 < D) (ht : ∀ R ∈ s, 0 < t R) (hanti : StrictAntiOn t s)
    (hψ : ∀ R ∈ s, IsGroundState (twoLevel (t R) D) (ψ R)) (hU : U₁ < U₂)
    (hR₁ : R₁ ∈ s) (hR₂ : R₂ ∈ s) (hm₁ : IsMinOn (totalEnergy A ψ U₁) s R₁)
    (hm₂ : IsMinOn (totalEnergy A ψ U₂) s R₂)
    (hA : HasDerivAt A A' R₁) (hdt : HasDerivAt t t' R₁) (ht' : t' ≠ 0) : R₁ < R₂ := by
  refine lt_of_le_of_ne (bond_length_mono hD ht hanti hψ hU hR₁ hR₂ hm₁ hm₂) fun heq => ?_
  rw [← heq] at hm₂
  have hnhds : s ∈ 𝓝 R₁ := hs.mem_nhds hR₁
  -- a common minimizer would have zero force at both values of `U`
  have z₁ := (hm₁.isLocalMin hnhds).hasDerivAt_eq_zero
    (hasDerivAt_totalEnergy U₁ hD hnhds hψ hA hdt)
  have z₂ := (hm₂.isLocalMin hnhds).hasDerivAt_eq_zero
    (hasDerivAt_totalEnergy U₂ hD hnhds hψ hA hdt)
  have htR : 0 < t R₁ := ht R₁ hR₁
  have hg : 2 * D ^ 2 * t R₁ * t' / (D ^ 2 + 4 * t R₁ ^ 2) ^ 2 ≠ 0 :=
    div_ne_zero (mul_ne_zero (by positivity) ht') (by positivity)
  exact mul_ne_zero (sub_ne_zero.mpr hU.ne') hg (by linear_combination z₂ - z₁)

end

end HubbardBondLength
```

```lean
#print axioms HubbardBondLength.penalty_resonant
#print axioms HubbardBondLength.bond_length_mono
#print axioms HubbardBondLength.bond_length_strict
```

```
'HubbardBondLength.penalty_resonant' depends on axioms: [propext, Classical.choice, Quot.sound]
'HubbardBondLength.bond_length_mono' depends on axioms: [propext, Classical.choice, Quot.sound]
'HubbardBondLength.bond_length_strict' depends on axioms: [propext, Classical.choice, Quot.sound]
```

## Two orbitals, one penalty and an arbitrary background energy

The electronic model is one electron level built from two orthonormal orbitals with on-site energies $0$ and $D$ and hopping $t$:

$$H=\begin{pmatrix}0&t\\t&D\end{pmatrix}.$$

This is `twoLevel t D`. A state is a real vector $v=(v_0,v_1)$, with indices as in Lean, and $n=v_0^2$ is its weight on the first orbital. `IsGroundState` requires $v$ to be normalized and its energy $v^{\mathsf T}Hv$ to satisfy

$$(v^{\mathsf T}Hv)(w^{\mathsf T}w)\le w^{\mathsf T}Hw\quad\text{for every } w.$$

This is the variational principle with the denominator of the Rayleigh quotient multiplied out.

The DFT+U correction is taken as $U\,n(1-n)$, and `penalty` is the factor $n(1-n)$. It vanishes for an empty or full orbital and is largest at half occupation. In the common rotationally invariant form of DFT+U, each spin channel contributes $\tfrac U2 n(1-n)$, so the expression here corresponds to two equally occupied channels. Because $1-n=v_1^2$, the penalty has the same value whichever of the two orbitals is corrected.

At bond length $R$ the energy is

$$E_U(R)=A(R)+U\,P(R),\qquad P(R)=n(R)\,(1-n(R)),$$

which is `totalEnergy A ψ U R`. The function $A$ collects everything that does not depend on $U$, such as the uncorrected total energy. It may have several wells, kinks or jumps.

The main theorem, `bond_length_mono`, takes a fixed splitting $D>0$ and a set `s` of admissible bond lengths on which $t(R)$ is positive and strictly decreasing, as for a model hopping $t_0e^{-R/\lambda}$ with $t_0,\lambda>0$. If the hopping is negative throughout, the theorem applies with its magnitude in place of $t$, because changing the sign of one orbital reverses the sign of the hopping and leaves $n$ unchanged. For each $R$ in `s`, `ψ R` is a ground state of the Hamiltonian with hopping $t(R)$. If $R_1$ and $R_2$ minimize $E_{U_1}$ and $E_{U_2}$ over `s`, and $U_1<U_2$, then $R_1\le R_2$. `IsMinOn` means a global minimum over `s`. The minimizers need not be unique, but their existence is assumed.

The restrictions are physical ones. The states are those of the uncorrected $H$, so $U$ does not change the occupations at fixed geometry, as it would in a self-consistent calculation. The splitting $D$ does not depend on $R$, and there is a single bond length. Within this non-self-consistent two-orbital model, the result bears on DFT+U geometry optimization: if the globally optimal bond length changes when $U$ is raised, it increases, even across a jump between wells.

## The occupation follows from one variation

Write $a=v_0$ and $b=v_1$. The energy of the state is $E=2tab+Db^2$, and `isGroundState_iff` puts the ground-state condition into these amplitudes.

Now add a multiple $k$ of the orthogonal vector $(-b,a)$, giving $w=(a-kb,\;b+ka)$ with squared length $1+k^2$. The energy of $w$ minus $E(1+k^2)$ is

$$\bigl[D(a^2-b^2)-4tab\bigr]k^2+2\bigl[t(a^2-b^2)+Dab\bigr]k\;\ge\;0 .$$

This holds for every real $k$, and there is no constant term. The linear coefficient must therefore vanish, since otherwise a small $k$ of the right sign would make the expression negative:

$$t(a^2-b^2)=-Dab .$$

This says that $H$ has no matrix element between the ground state and the state orthogonal to it. Squaring, and using $(a^2-b^2)^2=(a^2+b^2)^2-4a^2b^2=1-4a^2b^2$, gives $t^2=(D^2+4t^2)\,a^2b^2$. Since $n(1-n)=a^2b^2$,

$$n(1-n)=\frac{t^2}{D^2+4t^2}.$$

In `penalty_eq` the quadratic inequality is `hk`. The lemma `discrim_le_zero` turns it into a bound on the discriminant, which forces the square of the off-diagonal element to be zero; that is `hB`. The last `linear_combination` carries out the squaring and the use of normalization.

The formula needs $D$ and $t$ not both zero. At $D=0$ with $t\neq0$ it gives $1/4$, which is `penalty_resonant`. The correction then shifts the whole energy curve by the constant $U/4$ and has no influence on the geometry.

## An explicit ground state

For $D>0$, `groundState_witness` supplies a ground state at every $t$, so a family `ψ` of the required kind exists for any hopping function. Let

$$p=\frac{D+\sqrt{D^2+4t^2}}2,\qquad p^2=Dp+t^2,$$

and take the normalized vector $(p,-t)/\sqrt{p^2+t^2}$. Its energy is

$$\frac{Dt^2-2t^2p}{p^2+t^2}=D-p,$$

because the equation for $p$ gives $(D-p)(p^2+t^2)=Dt^2-2t^2p$. For any trial vector $(x,y)$,

$$p\,\bigl[2txy+Dy^2-(D-p)(x^2+y^2)\bigr]=(tx+py)^2\ge0 .$$

As $p>0$, the bracket is nonnegative, which is the variational inequality. The Lean proof checks the same two identities, with the equation for $p$ available as `hp`.

## Adding two inequalities removes the background

The penalty grows with the hopping. For $0<t_1<t_2$, cross-multiplying the two fractions leaves

$$t_2^2(D^2+4t_1^2)-t_1^2(D^2+4t_2^2)=D^2(t_2^2-t_1^2)>0 .$$

This is `penalty_lt`, and it is where $D>0$ enters the comparison.

Suppose now that $R_2<R_1$. The hopping is larger at the shorter distance, so $P(R_1)<P(R_2)$. Each minimizer does at least as well as the other at its own value of $U$:

$$A(R_1)+U_1P(R_1)\le A(R_2)+U_1P(R_2),$$
$$A(R_2)+U_2P(R_2)\le A(R_1)+U_2P(R_1).$$

In the sum, $A$ cancels and

$$(U_2-U_1)\,\bigl(P(R_2)-P(R_1)\bigr)\le0 .$$

Both factors are positive, which is a contradiction. Hence $R_1\le R_2$. In Lean the two inequalities are `e₁` and `e₂`, and `nlinarith` is given the positive product that they contradict. Since $A$ cancels and no derivative is taken, $A$ can be arbitrary and the minimum may jump.

## The force and strict lengthening

If $A$ and $t$ are differentiable at $R$, with derivatives $A'$ and $t'$, the quotient rule gives

$$E_U'(R)=A'+U\,\frac{2D^2\,t\,t'}{(D^2+4t^2)^2},$$

and the force is the negative of this. `hasDerivAt_totalEnergy` proves the formula when `s` contains a neighbourhood of $R$. The family `ψ` need not be continuous, since the overall sign of a state may change from one $R$ to the next without affecting the penalty.

`bond_length_strict` sharpens the comparison to $R_1<R_2$. It assumes that `s` is open, that $A$ and $t$ are differentiable at $R_1$, and that $t'(R_1)\ne0$, so that the hopping responds to a small stretch at first order. If the two minimizers coincided, the slope would vanish there at both values of $U$. Subtracting the two conditions gives

$$(U_2-U_1)\,\frac{2D^2\,t\,t'}{(D^2+4t^2)^2}=0,$$

although every factor is nonzero. Without differentiability of $A$, a sufficiently sharp kink could hold the minimum at the same bond length for both values of $U$.
